import Mathlib

/-!
# Worst-case corner distance under correlation, and sensitivities of a bandgap reference

A performance V is linear in parameters with signed contributions sᵢ (slope times standard deviation) and correlations ρᵢⱼ. The worst-case corner shifts each parameter adversely by p standard deviations. With a = Σ|sᵢ|, q = Σsᵢ², c1 = Σρᵢⱼsᵢsⱼ over i < j, and g scaling all correlations, the corner lies M = p·a/√(q + 2·g·c1) standard deviations of V from nominal.

A bandgap reference has three equal branch currents, negligible base currents and a common saturation current per area. Its output is a base–emitter voltage plus the drop across R₂. Here u is the thermal voltage, L the logarithm of the emitter-area ratio, v the amplifier offset, and u·L + v the drop across R₁. With Iₛ the output transistor's saturation current, w is the nominal R₁Iₛ and r the nominal R₂/R₁; x2, x3, x4 are the deviations of ln Iₛ, ln R₁, ln(R₂/R₁) from nominal.
-/

open Real

namespace WorstCaseCornerDistanceUnderCorrelation

/-- For positive p, a, q and c1, the derivative of the corner distance M with respect to the correlation scale g, at g = 0, is −p·a·c1/(√q)³. -/
theorem corner_distance_slope_at_zero_correlation (p a q c1 : ℝ) (hp : 0 < p) (ha : 0 < a) (hq : 0 < q) (hc1 : 0 < c1)
    (hne : √(q + 2 * 0 * c1) ≠ 0) :
    deriv (fun g ↦ p * a / √(q + 2 * g * c1)) 0 = (-p) * a * c1 / (√q) ^ 3 := by
  have hder : HasDerivAt (fun g ↦ p * a / √(q + 2 * g * c1)) _ 0 :=
    (hasDerivAt_const _ (p * a)).fun_div (((((hasDerivAt_id' _).const_mul 2).mul_const c1).const_add q).sqrt (by positivity)) (by positivity)
  rw [hder.deriv]
  ring

/-- With all variables positive, the derivative of the bandgap output with respect to x2, the deviation of ln Iₛ, is −u, minus the thermal voltage. -/
theorem output_slope_in_log_saturation_current (v u L r w x2 x3 x4 : ℝ) (hv : 0 < v) (hu : 0 < u) (hL : 0 < L) (hr : 0 < r) (hw : 0 < w)
    (hx2 : 0 < x2) (hx3 : 0 < x3) (hx4 : 0 < x4) :
    deriv (fun x2 ↦ u * log ((u * L + v) / (w * exp (x2 + x3))) + r * exp x4 * (u * L + v)) x2 = -u := by
  have hder : HasDerivAt (fun x2 ↦ u * log ((u * L + v) / (w * exp (x2 + x3))) + r * exp x4 * (u * L + v)) _ x2 :=
    ((((hasDerivAt_const _ (u * L + v)).fun_div (((hasDerivAt_id' _).add_const x3).exp.const_mul w) (by positivity)).log (by positivity)).const_mul u).add_const (r * exp x4 * (u * L + v))
  rw [hder.deriv]
  field_simp
  ring

/-- With all variables positive, the derivative of the bandgap output with respect to x3, the deviation of ln R₁, at fixed ratio R₂/R₁ is −u, minus the thermal voltage. -/
theorem output_slope_in_log_resistance (v u L r w x2 x3 x4 : ℝ) (hv : 0 < v) (hu : 0 < u) (hL : 0 < L) (hr : 0 < r) (hw : 0 < w)
    (hx2 : 0 < x2) (hx3 : 0 < x3) (hx4 : 0 < x4) :
    deriv (fun x3 ↦ u * log ((u * L + v) / (w * exp (x2 + x3))) + r * exp x4 * (u * L + v)) x3 = -u := by
  have hder : HasDerivAt (fun x3 ↦ u * log ((u * L + v) / (w * exp (x2 + x3))) + r * exp x4 * (u * L + v)) _ x3 :=
    ((((hasDerivAt_const _ (u * L + v)).fun_div (((hasDerivAt_id' _).const_add x2).exp.const_mul w) (by positivity)).log (by positivity)).const_mul u).add_const (r * exp x4 * (u * L + v))
  rw [hder.deriv]
  field_simp
  ring

/-- At zero offset and nominal resistor ratio (x4 = 0), with the other variables positive, the derivative of the bandgap output with respect to x4, the deviation of ln(R₂/R₁), is r·u·L. -/
theorem output_slope_in_log_resistor_ratio (u L r w x2 x3 : ℝ) (hu : 0 < u) (hL : 0 < L) (hr : 0 < r) (hw : 0 < w) (hx2 : 0 < x2)
    (hx3 : 0 < x3) :
    deriv (fun x4 ↦ u * log ((u * L + 0) / (w * exp (x2 + x3))) + r * exp x4 * (u * L + 0)) 0 = r * u * L := by
  have hder : HasDerivAt (fun x4 ↦ u * log ((u * L + 0) / (w * exp (x2 + x3))) + r * exp x4 * (u * L + 0)) _ 0 :=
    (((hasDerivAt_id' _).exp.const_mul r).mul_const (u * L + 0)).const_add (u * log ((u * L + 0) / (w * exp (x2 + x3))))
  rw [hder.deriv]
  simp
  ring

end WorstCaseCornerDistanceUnderCorrelation
